import Mathlib

/-!
# Debye–Hückel screening and the singly charged fraction of a negative-U vacancy

Vacancies with charges 2e, e, 0 (degeneracies 1, g, 1) and compensating acceptors are mobile point charges in a dielectric continuum, without free carriers or bound pairs. Debye–Hückel screening gives the Coulomb free energy per volume −kTκ³/(12π), with inverse screening length κ = √(4π·lb·(Sr+q²·nn)). Here lb is the Bjerrum length, q and nn are one species' charge number and density, and Sr sums squared charge number times density over the other species. The thermal energy kT is th, and dd is δ = κ·lb/2.

Ea, Eb, Ec are the formation free energies of isolated 2+, + and neutral vacancies at zero Fermi level, without degeneracy terms. The transition levels Eb−Ea and Ec−Eb have difference U = Ec+Ea−2Eb and midpoint (Ec−Ea)/2. With xx = g·exp(U/(2kT)), independent vacancies with the Fermi level at this midpoint have the singly charged fraction f₀ = xx/(2+xx).
-/

open Real

namespace DebyeHCkelScreeningAndThe

/-- The derivative of −κ³/(12π), the Coulomb free energy per volume in units of kT, with respect to the density of a species of positive charge number q is −q²·lb·κ/2, that is −q²δ. -/
theorem coulomb_chemical_potential_eq_neg_charge_sq_mul_delta (q lb nn Sr : ℝ) (hq : 0 < q) (hlb : 0 < lb) (hnn : 0 < nn) (hSr : 0 < Sr) :
    deriv (fun nn ↦ (-(√(4 * π * lb * (Sr + q ^ 2 * nn))) ^ 3) / (12 * π)) nn = (-q ^ 2) * lb * √(4 * π * lb * (Sr + q ^ 2 * nn)) / 2 := by
  have hder : HasDerivAt (fun nn ↦ (-(√(4 * π * lb * (Sr + q ^ 2 * nn))) ^ 3) / (12 * π)) _ nn :=
    ((((((hasDerivAt_id' _).const_mul (q ^ 2)).const_add Sr).const_mul (4 * π * lb)).sqrt (by positivity)).fun_pow 3).fun_neg.div_const (12 * π)
  rw [hder.deriv]
  field_simp
  ring

/-- The expression xx·exp(−δ)/(2cosh(2δ) + xx·exp(−δ)), which is the singly charged fraction with the Fermi level held at the unshifted midpoint, has the derivative −f₀(1 − f₀) with respect to δ at δ = 0. -/
theorem singly_charged_fraction_slope_at_zero_coupling (xx : ℝ) (hxx : 0 < xx) :
    deriv (fun dd ↦ xx * exp (-dd) / (2 * cosh (2 * dd) + xx * exp (-dd))) 0 = (-(xx / (2 + xx))) * (1 - xx / (2 + xx)) := by
  have hder : HasDerivAt (fun dd ↦ xx * exp (-dd) / (2 * cosh (2 * dd) + xx * exp (-dd))) _ 0 :=
    ((hasDerivAt_id' _).fun_neg.exp.const_mul xx).fun_div ((((hasDerivAt_id' _).const_mul 2).cosh.const_mul 2).fun_add ((hasDerivAt_id' _).fun_neg.exp.const_mul xx)) (by positivity)
  rw [hder.deriv]
  simp only [Real.sinh_eq, Real.cosh_eq, Real.tanh_eq_sinh_div_cosh]
  field_simp
  ring

end DebyeHCkelScreeningAndThe
